import Mathlib

/-!
# Threading dislocations in GaN grown over porous TiN masks

A GaN film with threading dislocations is covered by a porous TiN mask and overgrown until the film closes again. Densities are expected numbers of threads per unit wafer area, counted in the closed film. r0 is the density before the mask. Each arriving thread passes the mask with probability t, equal to the open area fraction of the mask. Coalescence of the GaN above the mask then adds gn new threads per unit area, independently of r0, so the new density is t · r0 + gn. No threads are lost or added between the closed film and the next mask. The steady density, which such a cycle leaves unchanged, is gn / (1 − t).

In the pore model, ap is the mean open area of one pore and qs the mean number of new threads created per pore. There are t / ap pores per unit area, so gn is qs · t / ap.
-/

open Real

namespace ThreadingDislocationsInGanGrownOver

/-- The drop in dislocation density over one cycle of masking and overgrowth equals the blocked fraction 1 − t times the excess of the initial density over the steady density. -/
theorem density_reduction_eq_blocked_fraction_mul_excess (t r0 gn : ℝ) (ht : 0 < t) (hr0 : 0 < r0) (hgn : 0 < gn) (hne : 1 - t ≠ 0) :
    r0 - (t * r0 + gn) = (1 - t) * (r0 - gn / (1 - t)) := by
  field_simp
  ring

/-- For a mask with t / ap pores per unit area, the steady dislocation density equals the number of new threads per open pore area, qs / ap, times the ratio of open to solid mask area, t / (1 − t). -/
theorem steady_density_eq_in_terms_of_pore_area_and_open_fraction (t qs ap : ℝ) (ht : 0 < t) (hqs : 0 < qs) (hap : 0 < ap) (hne : 1 - t / ap * ap ≠ 0)
    (hne1 : 1 - t ≠ 0) :
    qs * t / ap / (1 - t / ap * ap) = qs / ap * t / (1 - t) := by
  field_simp

end ThreadingDislocationsInGanGrownOver
